import Mathlib

/-!
# Pressure dependence of the SiO evaporation flux from a silicon melt

Oxygen leaves a silicon melt as SiO through a melt layer and a gas layer in series. Assume a steady state, surface equilibrium, dilute SiO and an SiO-free ideal carrier gas. The molar flux is then Cms/(1/kms + RTs/(k_g·Hs)).

Cms is the bulk melt's molar oxygen concentration and kms the melt-side mass transfer coefficient. Hs is the equilibrium ratio of SiO partial pressure to dissolved oxygen concentration at the surface. RTs is the gas constant times temperature, Ps the total pressure, and hs the effective gas layer thickness. Ls is the SiO diffusion coefficient in the gas times pressure, taken to depend on temperature alone, so the gas-side coefficient is k_g = Ls/(Ps·hs). Pst is the crossover pressure Hs·Ls/(kms·RTs·hs), where both resistances are equal. All quantities are positive. Temperature, hs, Hs, kms and Cms stay fixed as pressure varies.
-/

open Real

namespace PressureDependenceOfTheSioEvaporation

/-- With the gas-side coefficient Ls/(Ps·hs), the series-law flux equals kms·Cms divided by 1 + Ps/Pst, where Pst stands for the crossover pressure Hs·Ls/(kms·RTs·hs). -/
theorem series_flux_in_terms_of_crossover_pressure (hs kms Hs RTs Cms Ps Ls : ℝ) (hhs : 0 < hs) (hkms : 0 < kms) (hHs : 0 < Hs)
    (hRTs : 0 < RTs) (hCms : 0 < Cms) (hPs : 0 < Ps) (hLs : 0 < Ls) :
    Cms / (1 / kms + RTs / (Ls / (Ps * hs) * Hs)) = kms * Cms / (1 + Ps / (Hs * Ls / (kms * RTs * hs))) := by
  field_simp

/-- At fixed kms, Cms and Pst, the flux J = kms·Cms/(1 + Ps/Pst) has the logarithmic pressure slope Ps·d(ln J)/dPs = −Ps/(Ps + Pst). -/
theorem logarithmic_slope_of_flux_with_pressure (kms Cms Ps Pst : ℝ) (hkms : 0 < kms) (hCms : 0 < Cms) (hPs : 0 < Ps) (hPst : 0 < Pst) :
    Ps * deriv (fun Ps ↦ log (kms * Cms / (1 + Ps / Pst))) Ps = (-Ps) / (Ps + Pst) := by
  have hder : HasDerivAt (fun Ps ↦ log (kms * Cms / (1 + Ps / Pst))) _ Ps :=
    ((hasDerivAt_const _ (kms * Cms)).fun_div (((hasDerivAt_id' _).div_const Pst).const_add 1) (by positivity)).log (by positivity)
  rw [hder.deriv]
  field_simp
  ring

end PressureDependenceOfTheSioEvaporation
